import Mathlib

/-!
# Noise resistance and minimum noise factor of a bipolar transistor

A bipolar transistor at temperature T has transconductance g_m, current gain β, base resistance r_b and transit frequency f_T, with no feedback and no emitter or collector resistance. Base shot noise, collector shot noise and the thermal noise of r_b are uncorrelated. Source noise is referred to T₀, and θ = T/T₀.

At frequency f, dl = 1/β, nu = f/f_T and r = g_m·r_b, all positive, and a = dl + dl² + nu². S2 is the square of the positive quantity S in the minimum noise factor F_min = 1 + θ(dl + r·a + S) and the optimum source impedance (S + j·nu)/(a·g_m). p is the equivalent input noise voltage density in units of 2kT/g_m. Completing squares in the noise factor gives the noise resistance θ(S2 + nu²)/(2a·g_m); the noise correlation matrix gives θp/(2g_m). The expressions for S2 and p are premises.
-/

open Real

namespace NoiseResistanceAndMinimumNoiseFactor

/-- The two expressions for the noise resistance in units of θ/g_m are equal: (S2 + nu²)/(2a), from completed squares, equals p/2, from the correlation matrix. -/
theorem noise_resistance_expressions_agree (dl nu r a S2 p : ℝ) (hdl : 0 < dl) (hnu : 0 < nu) (hr : 0 < r)
    (ea : a = dl + dl ^ 2 + nu ^ 2) (eS2 : S2 = a ^ 2 * r ^ 2 + (1 + dl) * (dl + 2 * r * a))
    (ep : p = 1 + 2 * r * (1 + dl) + a * r ^ 2) :
    (S2 + nu ^ 2) / (2 * a) = p / 2 := by
  subst ep eS2 ea
  field_simp
  ring

/-- The radicand S2 in the minimum noise factor, minus its leading form dl + 2r(dl + nu²) for small dl and nu² at fixed r, equals exactly dl²(1 + 2r) + 2r·a·dl + a²r². -/
theorem min_noise_factor_radicand_minus_leading_order (dl nu r a S2 : ℝ) (hdl : 0 < dl) (hnu : 0 < nu) (hr : 0 < r)
    (ea : a = dl + dl ^ 2 + nu ^ 2) (eS2 : S2 = a ^ 2 * r ^ 2 + (1 + dl) * (dl + 2 * r * a)) :
    S2 - dl - 2 * r * (dl + nu ^ 2) = dl ^ 2 * (1 + 2 * r) + 2 * r * a * dl + a ^ 2 * r ^ 2 := by
  subst eS2 ea
  ring

end NoiseResistanceAndMinimumNoiseFactor
